import Mathlib

/-!
# Electron cooling in a metal film with a warming lattice

A uniformly heated metal film loses no heat to its surroundings, while its electrons pass energy to the lattice. Per unit volume, the electrons have heat capacity g·s at temperature s, and the lattice at temperature r has constant heat capacity C. With the constant coupling G, the electron temperature changes at the rate −G(s − r)/(g·s) and the lattice temperature at the rate G(s − r)/C. This is the notation of the first theorem.

In the other two theorems, s is the electron temperature minus the initial lattice temperature, and d is the rise of the lattice temperature since the start. The electrons are then hotter than the lattice by s − d, and the cooling time contains the reciprocal of this difference. The factor k scales the lattice warming: k = 0 is a lattice of fixed temperature, k = 1 the full warming.
-/

open Real

namespace ElectronCoolingInAMetalFilm

/-- The rates of change of the electron energy and the lattice energy per unit volume add up to zero. -/
theorem electron_and_lattice_energy_rates_sum_to_zero (s r g C G : ℝ) (hs : 0 < s) (hr : 0 < r) (hg : 0 < g) (hC : 0 < C) (hG : 0 < G) :
    g * s * ((-G) * (s - r) / (g * s)) + C * (G * (s - r) / C) = 0 := by
  field_simp
  ring

/-- The derivative of the reciprocal temperature difference 1/(s − k·d) with respect to the warming factor k, taken at k = 0, is d/s². -/
theorem deriv_reciprocal_temperature_difference_at_fixed_lattice (s d : ℝ) (hs : 0 < s) (hd : 0 < d) (hne : s - 0 * d ≠ 0) :
    deriv (fun k ↦ 1 / (s - k * d)) 0 = d / s ^ 2 := by
  have hder : HasDerivAt (fun k ↦ 1 / (s - k * d)) _ 0 :=
    (hasDerivAt_const _ 1).fun_div (((hasDerivAt_id' _).mul_const d).const_sub s) (by positivity)
  rw [hder.deriv]
  ring

/-- The reciprocal of the temperature difference between electrons and lattice equals its fixed-lattice value 1/s, plus the term d/s² linear in the lattice warming, plus the exact remainder d²/(s²(s − d)). -/
theorem reciprocal_temperature_difference_eq_linear_expansion_add_remainder (s d : ℝ) (hs : 0 < s) (hd : 0 < d) (hne : s - d ≠ 0) (hne1 : s ^ 2 * (s - d) ≠ 0) :
    1 / (s - d) = 1 / s + d / s ^ 2 + d ^ 2 / (s ^ 2 * (s - d)) := by
  field_simp
  ring

end ElectronCoolingInAMetalFilm
